import Mathlib

/-!
# Carbon solubility in a metal film that precipitates graphene: two derivatives

A metal film is saturated with carbon and cooled, and the excess carbon precipitates as graphene. The film stays in equilibrium with the precipitate. Its carbon solubility, in atoms per volume, is assumed to be c(T) = c₀·exp(−b) with b = H/(k_B·T). Here T is the absolute temperature, c₀ a constant prefactor, H > 0 a constant heat of solution per atom, and k_B Boltzmann's constant. At fixed c₀, the first-order response of the number of graphene layers to a change in H involves the difference of b·exp(−b) between the initial and final temperatures.

In the first theorem, t is the temperature T, q is H/k_B and w is c₀, so that q/t is b and w·exp(−q/t) is the solubility. In the second theorem, u is the dimensionless ratio b.
-/

open Real

namespace CarbonSolubilityInAMetalFilm

/-- For positive T, H/k_B and c₀, the derivative of the solubility c = c₀·exp(−b) with respect to the temperature T is b·c/T, where b = H/(k_B·T). -/
theorem solubility_temperature_derivative (t q w : ℝ) (ht : 0 < t) (hq : 0 < q) (hw : 0 < w) :
    deriv (fun t ↦ w * exp ((-q) / t)) t = q / t * w * exp ((-q) / t) / t := by
  have hder : HasDerivAt (fun t ↦ w * exp ((-q) / t)) _ t :=
    ((hasDerivAt_const _ (-q)).fun_div (hasDerivAt_id' _) (by positivity)).exp.const_mul w
  rw [hder.deriv]
  ring

/-- For b > 0, the derivative of b·exp(−b) with respect to b is (1 − b)·exp(−b). -/
theorem derivative_of_b_times_exp_neg_b (u : ℝ) (hu : 0 < u) :
    deriv (fun u ↦ u * exp (-u)) u = (1 - u) * exp (-u) := by
  have hder : HasDerivAt (fun u ↦ u * exp (-u)) _ u :=
    (hasDerivAt_id' _).fun_mul (hasDerivAt_id' _).fun_neg.exp
  rw [hder.deriv]
  ring

end CarbonSolubilityInAMetalFilm
